import Mathlib

/-!
# One-loop flow and equation of state of φ⁴ theory above four dimensions

A real order parameter φ in d > 4 dimensions has action density ½(∇φ)² + ½rφ² + ¼uφ⁴ − hφ, with weak coupling u > 0 and wave-number cutoff 1. Fluctuations are kept to one loop. Kk = 2π^(d/2)/((2π)^d·Γ(d/2)) counts modes, th = d−4, and l = ln b for length rescaling factor b.

The linearised renormalisation flow is taken as dr/dl = 2r+3·Kk·u, du/dl = −th·u; at second order du/dl gains −9·Kk·u². With cc = 3·Kk/(d−2), t = r+cc·u measures the distance from criticality. ul is the running coupling with initial value u, AA its nonlinear correction denominator, and n labels a term φ^(2n).

For magnetisation Mm, the one-loop equation of state is taken as h = t·Mm+u·Mm³−3·Kk·u·Mm·w·J(w), where w = t+3u·Mm², J(w) = ∫₀¹k^(d−3)/(k²+w) dk and J(0) = 1/th.
-/

open Real

namespace OneLoopFlowAndEquationOf

/-- With cc = 3·Kk/(d−2), the rate of change of t = r + cc·u under the linearised flow, 2r + 3·Kk·u − cc·th·u, equals 2(r + cc·u). -/
theorem shifted_quadratic_coefficient_grows_at_rate_two (u Kk r d cc th : ℝ) (hu : 0 < u) (hKk : 0 < Kk) (hr : 0 < r) (hd : 0 < d)
    (hne : d - 2 ≠ 0) (ecc : cc = 3 * Kk / (d - 2)) (eth : th = d - 4) :
    2 * r + 3 * Kk * u - cc * th * u = 2 * (r + cc * u) := by
  subst eth ecc
  field_simp
  ring

/-- The running coupling ul = u·exp(−th·l)/AA, with AA = 1 + 9·Kk·u·(1 − exp(−th·l))/th, has derivative −th·ul − 9·Kk·ul² with respect to l, for l > 0. -/
theorem running_quartic_coupling_solves_one_loop_flow (u Kk l d th AA ul : ℝ) (hu : 0 < u) (hKk : 0 < Kk) (hl : 0 < l) (hd : 0 < d)
    (hne : th ≠ 0) (hne1 : AA ≠ 0)
    (hne2 : 1 + 9 * Kk * u * (1 - exp ((-(d - 4)) * l)) / (d - 4) ≠ 0) (hne3 : d - 4 ≠ 0)
    (eth : th = d - 4) (eAA : AA = 1 + 9 * Kk * u * (1 - exp ((-th) * l)) / th)
    (eul : ul = u * exp ((-th) * l) / AA) :
    deriv (fun l ↦ u * exp ((-(d - 4)) * l) / (1 + 9 * Kk * u * (1 - exp ((-(d - 4)) * l)) / (d - 4))) l = (-th) * ul - 9 * Kk * ul ^ 2 := by
  subst eul eAA eth
  have hder : HasDerivAt (fun l ↦ u * exp ((-(d - 4)) * l) / (1 + 9 * Kk * u * (1 - exp ((-(d - 4)) * l)) / (d - 4))) _ l :=
    (((hasDerivAt_id' _).const_mul (-(d - 4))).exp.const_mul u).fun_div ((((((hasDerivAt_id' _).const_mul (-(d - 4))).exp.const_sub 1).const_mul (9 * Kk * u)).div_const (d - 4)).const_add 1) hne2
  rw [hder.deriv]
  field_simp

/-- The scaling exponent d − n(d−2) of the coefficient of φ^(2n), added to the exponent (n−1)·th of the factor u^(1−n), equals 4 − 2n, which does not contain d. -/
theorem rescaled_coefficient_exponent_independent_of_dimension (d n th : ℝ) (hd : 0 < d) (hn : 0 < n) (eth : th = d - 4) :
    d - n * (d - 2) + (n - 1) * th = 4 - 2 * n := by
  subst eth
  ring

end OneLoopFlowAndEquationOf
